import Mathlib

/-!
# Hole areas in crossed gratings with rounded corners

Two orthogonal gratings define a hole wherever their spaces cross. The space widths alternate between s(1 + a) and s(1 − a) along one axis and between s(1 + b) and s(1 − b) along the other, where s is the mean space width. The four pairings of widths are equally common. Every hole is a rectangle whose corners are rounded to quarter circles of the same radius r, so each hole loses the same area, (4 − π)r².

All areas are in units of s². A1, A2, A3 and A4 are the areas of the four kinds of hole, and k = (4 − π)r²/s² is the area each hole loses at its four corners together. The mean of the four areas is m, and v is their variance, the mean squared deviation from m. The relative variance is v/m².
-/

open Real

namespace HoleAreasInCrossedGratingsWith

/-- The mean area of the four kinds of hole, in units of s², is 1 − k. -/
theorem mean_hole_area_eq_one_sub_corner_loss (a b k A1 A2 A3 A4 m : ℝ) (ha : 0 < a) (hb : 0 < b) (hk : 0 < k)
    (eA1 : A1 = (1 + a) * (1 + b) - k) (eA2 : A2 = (1 + a) * (1 - b) - k)
    (eA3 : A3 = (1 - a) * (1 + b) - k) (eA4 : A4 = (1 - a) * (1 - b) - k)
    (em : m = (A1 + A2 + A3 + A4) / 4) :
    m = 1 - k := by
  subst em eA4 eA3 eA2 eA1
  ring

/-- The variance of the hole areas is a² + b² + a²b², whatever the area k lost at the corners. -/
theorem hole_area_variance_independent_of_corner_loss (a b k A1 A2 A3 A4 m v : ℝ) (ha : 0 < a) (hb : 0 < b) (hk : 0 < k)
    (eA1 : A1 = (1 + a) * (1 + b) - k) (eA2 : A2 = (1 + a) * (1 - b) - k)
    (eA3 : A3 = (1 - a) * (1 + b) - k) (eA4 : A4 = (1 - a) * (1 - b) - k)
    (em : m = (A1 + A2 + A3 + A4) / 4)
    (ev : v = ((A1 - m) ^ 2 + (A2 - m) ^ 2 + (A3 - m) ^ 2 + (A4 - m) ^ 2) / 4) :
    v = a ^ 2 + b ^ 2 + a ^ 2 * b ^ 2 := by
  subst ev em eA4 eA3 eA2 eA1
  ring

/-- The relative variance of the hole areas is a² + b² + a²b² divided by (1 − k)². -/
theorem relative_variance_of_rounded_hole_areas (a b k A1 A2 A3 A4 m v : ℝ) (ha : 0 < a) (hb : 0 < b) (hk : 0 < k) (hne : m ^ 2 ≠ 0)
    (hne1 : (1 - k) ^ 2 ≠ 0) (eA1 : A1 = (1 + a) * (1 + b) - k)
    (eA2 : A2 = (1 + a) * (1 - b) - k) (eA3 : A3 = (1 - a) * (1 + b) - k)
    (eA4 : A4 = (1 - a) * (1 - b) - k) (em : m = (A1 + A2 + A3 + A4) / 4)
    (ev : v = ((A1 - m) ^ 2 + (A2 - m) ^ 2 + (A3 - m) ^ 2 + (A4 - m) ^ 2) / 4) :
    v / m ^ 2 = (a ^ 2 + b ^ 2 + a ^ 2 * b ^ 2) / (1 - k) ^ 2 := by
  subst ev em eA4 eA3 eA2 eA1
  ring

/-- Corner rounding multiplies the relative variance by 1/(1 − k)², a fractional increase of 1/(1 − k)² − 1. This increase minus its first-order term 2k equals k²(3 − 2k)/(1 − k)². -/
theorem relative_variance_increase_minus_first_correction (k : ℝ) (hk : 0 < k) (hne : (1 - k) ^ 2 ≠ 0) :
    1 / (1 - k) ^ 2 - 1 - 2 * k = k ^ 2 * (3 - 2 * k) / (1 - k) ^ 2 := by
  grind

end HoleAreasInCrossedGratingsWith
